import Mathlib

/-!
# Helmholtz kernel iteration for a bound state: kernel flux and Newton energy step

In Hartree atomic units, an electron in a negative potential V has trial energy ε = −m²/2, where m > 0 is the decay constant. The Schrödinger equation is iterated as ψ̃ = −2G∗(Vψ), where ∗ is convolution and G(r) = exp(−mr)/(4πr) is the decaying Green's function of −∇² + m². Here r > 0 is the distance from the origin, and so the radius of a sphere centred there.

The energy is updated by a Newton step on Λ = 1 at fixed ψ, where Λ = ⟨ψ|V|ψ̃⟩/⟨ψ|V|ψ⟩. For hydrogen, V = −1/r, and the trial function ψ = exp(−qr) with exponent q > 0, this quotient is Λ = 4q/(q + m)², which is taken as given. Since ε = −m²/2, the energy derivative dΛ/dε is written as −(dΛ/dm)/m.
-/

open Real

namespace HelmholtzKernelIterationForABound

/-- For m > 0, the outward flux of −∇G through a sphere of radius r > 0, namely −4πr² dG/dr with G = exp(−mr)/(4πr), equals (1 + mr) exp(−mr). -/
theorem helmholtz_kernel_flux_through_sphere (r m : ℝ) (hr : 0 < r) (hm : 0 < m) :
    (-4) * π * r ^ 2 * deriv (fun r ↦ exp ((-m) * r) / (4 * π * r)) r = (1 + m * r) * exp ((-m) * r) := by
  have hder : HasDerivAt (fun r ↦ exp ((-m) * r) / (4 * π * r)) _ r :=
    ((hasDerivAt_id' _).const_mul (-m)).exp.fun_div ((hasDerivAt_id' _).const_mul (4 * π)) (by positivity)
  rw [hder.deriv]
  field_simp
  ring

/-- For Λ = 4q/(q + m)² with q, m > 0 and nonzero dΛ/dε = −(dΛ/dm)/m, the Newton energy step (1 − Λ)/(dΛ/dε) equals m(q + m)((q + m)² − 4q)/(8q). -/
theorem hydrogen_newton_energy_step_closed_form (m q : ℝ) (hm : 0 < m) (hq : 0 < q)
    (hne : (-deriv (fun m ↦ 4 * q / (q + m) ^ 2) m) / m ≠ 0) :
    (1 - 4 * q / (q + m) ^ 2) / ((-deriv (fun m ↦ 4 * q / (q + m) ^ 2) m) / m) = m * (q + m) * ((q + m) ^ 2 - 4 * q) / (8 * q) := by
  have hder : HasDerivAt (fun m ↦ 4 * q / (q + m) ^ 2) _ m :=
    (hasDerivAt_const _ (4 * q)).fun_div (((hasDerivAt_id' _).const_add q).fun_pow 2) (by positivity)
  rw [hder.deriv]
  field_simp
  ring

end HelmholtzKernelIterationForABound
